import Mathlib

/-!
# Atom recombination on a spherical bead with diffusion depletion

A spherical bead of radius a sits in stagnant gas at its own temperature. Atoms recombine to diatomic molecules on its surface and are neither formed nor lost in the gas. The state is steady and spherically symmetric, and Fick's law holds with the diffusion coefficient Ds, uniform in the gas.

The atom density is n far from the bead and n·(1 − qs/(1 + qs)·a/r) at distance r from its centre, with the depletion number qs = hh·a/Ds. The transfer velocity hh is the net atom flux into the surface divided by the atom density there.

Ph is the recombination power received by the bead, Ex the energy released per molecule formed, and Bx the fraction of it deposited in the bead.

For varying pressure pp, the diffusion coefficient is kd/pp and the ratio n/pp is constant. Pp is the power divided by 2πa²·Bx·Ex·n/pp.
-/

open Real

namespace AtomRecombinationOnASphericalBead

/-- For the given density profile, the inward diffusion flux at the bead's surface equals the transfer velocity times the atom density there. -/
theorem diffusive_flux_eq_surface_uptake (a Ds n hh : ℝ) (ha : 0 < a) (hDs : 0 < Ds) (hn : 0 < n) (hhh : 0 < hh) :
    Ds * deriv (fun r ↦ n * (1 - hh * a / Ds * a / ((1 + hh * a / Ds) * r))) a = hh * (n * (1 - hh * a / Ds * a / ((1 + hh * a / Ds) * a))) := by
  have hder : HasDerivAt (fun r ↦ n * (1 - hh * a / Ds * a / ((1 + hh * a / Ds) * r))) _ a :=
    (((hasDerivAt_const _ (hh * a / Ds * a)).fun_div ((hasDerivAt_id' _).const_mul (1 + hh * a / Ds)) (by positivity)).const_sub 1).const_mul n
  rw [hder.deriv]
  field_simp
  ring

/-- For the given density profile, the total diffusive inflow of atoms through the bead's surface is 4πa²·hh·n/(1 + qs). -/
theorem total_atom_inflow_at_surface (a Ds n hh qs : ℝ) (ha : 0 < a) (hDs : 0 < Ds) (hn : 0 < n) (hhh : 0 < hh)
    (eqs : qs = hh * a / Ds) :
    4 * π * a ^ 2 * Ds * deriv (fun r ↦ n * (1 - hh * a / Ds * a / ((1 + hh * a / Ds) * r))) a = 4 * π * a ^ 2 * hh * n / (1 + qs) := by
  subst eqs
  have hder : HasDerivAt (fun r ↦ n * (1 - hh * a / Ds * a / ((1 + hh * a / Ds) * r))) _ a :=
    (((hasDerivAt_const _ (hh * a / Ds * a)).fun_div ((hasDerivAt_id' _).const_mul (1 + hh * a / Ds)) (by positivity)).const_sub 1).const_mul n
  rw [hder.deriv]
  field_simp
  ring

/-- The logarithmic sensitivity of the received power to the bead's radius is 1 + 1/(1 + qs), at fixed distant atom density, transfer velocity and diffusion coefficient. -/
theorem power_sensitivity_to_radius (a Ds n hh Bx Ex Ph qs : ℝ) (ha : 0 < a) (hDs : 0 < Ds) (hn : 0 < n) (hhh : 0 < hh)
    (hBx : 0 < Bx) (hEx : 0 < Ex)
    (ePh : Ph = 2 * π * a ^ 2 * Bx * Ex * hh * n / (1 + hh * a / Ds))
    (eqs : qs = hh * a / Ds) :
    a * deriv (fun a ↦ 2 * π * a ^ 2 * Bx * Ex * hh * n / (1 + hh * a / Ds)) a / Ph = 1 + 1 / (1 + qs) := by
  subst eqs ePh
  have hder : HasDerivAt (fun a ↦ 2 * π * a ^ 2 * Bx * Ex * hh * n / (1 + hh * a / Ds)) _ a :=
    (((((((hasDerivAt_id' _).fun_pow 2).const_mul (2 * π)).mul_const Bx).mul_const Ex).mul_const hh).mul_const n).fun_div ((((hasDerivAt_id' _).const_mul hh).div_const Ds).const_add 1) (by positivity)
  rw [hder.deriv]
  field_simp
  ring

/-- With the distant atom density proportional to the pressure and the diffusion coefficient inversely proportional to it, the logarithmic sensitivity of the power to the pressure is one divided by one plus the depletion number. The radius and the transfer velocity are held fixed. -/
theorem power_sensitivity_to_pressure (a hh pp kd Pp : ℝ) (ha : 0 < a) (hhh : 0 < hh) (hpp : 0 < pp) (hkd : 0 < kd)
    (ePp : Pp = pp * hh / (1 + hh * a * pp / kd)) :
    pp * deriv (fun pp ↦ pp * hh / (1 + hh * a * pp / kd)) pp / Pp = 1 / (1 + hh * a * pp / kd) := by
  subst ePp
  have hder : HasDerivAt (fun pp ↦ pp * hh / (1 + hh * a * pp / kd)) _ pp :=
    ((hasDerivAt_id' _).mul_const hh).fun_div ((((hasDerivAt_id' _).const_mul (hh * a)).div_const kd).const_add 1) (by positivity)
  rw [hder.deriv]
  field_simp
  ring

end AtomRecombinationOnASphericalBead
